import Mathlib

/-!
# Pulsed two-tap ranging with a separate ambient sample

A rectangular laser pulse returns from a target and is collected by two successive taps, A and B, each open for one pulse length. A third sample C, with the laser off, records the background for the same open time. The counts A, B, C are independent Poisson variables with means (1 − r)N + b, rN + b and b, without read noise. Here r is the echo delay divided by the pulse length, N the mean number of signal electrons per exposure in both taps together, and b the mean number of background electrons per sample. The estimator of r is (B − C)/(A + B − 2C); gA, gB and gC are its partial derivatives with respect to A, B and C at the mean counts. With C averaged over k laser-off exposures per laser-on exposure, N² times the leading-order variance of the estimator is a + ee/k, where a comes from the taps and ee/k from the ambient samples.
-/

open Real

namespace PulsedTwoTapRangingWithA

/-- At the mean counts, the estimator with background subtraction returns the scaled delay r. -/
theorem estimator_at_mean_counts_eq_scaled_delay (N b r : ℝ) (hN : 0 < N) (hb : 0 < b) (hr : 0 < r)
    (hne : (1 - r) * N + b + (r * N + b) - 2 * b ≠ 0) :
    (r * N + b - b) / ((1 - r) * N + b + (r * N + b) - 2 * b) = r := by
  grind

/-- Without background subtraction, the ratio B/(A + B) at the mean counts differs from r by b(1 − 2r)/(N + 2b). -/
theorem unsubtracted_ratio_error_at_mean_counts (N b r : ℝ) (hN : 0 < N) (hb : 0 < b) (hr : 0 < r) :
    (r * N + b) / (N + 2 * b) - r = b * (1 - 2 * r) / (N + 2 * b) := by
  field_simp
  ring

/-- The derivative of the estimator with respect to the ambient count C, taken at the mean counts, is −(1 − 2r)/N. -/
theorem estimator_deriv_ambient_sample (N b r gC : ℝ) (hN : 0 < N) (hb : 0 < b) (hr : 0 < r)
    (hne : (1 - r) * N + b + (r * N + b) - 2 * b ≠ 0)
    (egC : gC = deriv (fun C ↦ (r * N + b - C) / ((1 - r) * N + b + (r * N + b) - 2 * C)) b) :
    gC = (-(1 - 2 * r)) / N := by
  subst egC
  have hder : HasDerivAt (fun C ↦ (r * N + b - C) / ((1 - r) * N + b + (r * N + b) - 2 * C)) _ b :=
    ((hasDerivAt_id' _).const_sub (r * N + b)).fun_div (((hasDerivAt_id' _).const_mul 2).const_sub ((1 - r) * N + b + (r * N + b))) (by positivity)
  rw [hder.deriv]
  grind

/-- For one ambient sample, the expression r(1 − r)N + 2b(1 − 3r + 3r²) for N² times the leading-order variance equals 2b + (N − 6b)r(1 − r). It is thus linear in the product r(1 − r). -/
theorem scaled_variance_linear_in_r_mul_one_sub_r (N b r : ℝ) (hN : 0 < N) (hb : 0 < b) (hr : 0 < r) :
    r * (1 - r) * N + 2 * b * (1 - 3 * r + 3 * r ^ 2) = 2 * b + (N - 6 * b) * r * (1 - r) := by
  ring

/-- For a fixed total number of exposures, the variance is proportional to (1 + k)(a + ee/k). This expression minus its value at k = 1 equals (k − 1)(a − ee/k). -/
theorem fixed_exposure_variance_difference_from_single_ambient (N b r k a ee : ℝ) (hN : 0 < N) (hb : 0 < b) (hr : 0 < r) (hk : 0 < k)
    (ea : a = r * (1 - r) * N + b * (r ^ 2 + (1 - r) ^ 2)) (eee : ee = b * (1 - 2 * r) ^ 2) :
    (1 + k) * (a + ee / k) - 2 * (a + ee) = (k - 1) * (a - ee / k) := by
  subst eee ea
  field_simp
  ring

/-- The tap part a of the scaled variance minus the part ee of a single ambient sample equals r(1 − r)N + 2r(1 − r)b. -/
theorem tap_minus_ambient_variance_part (N b r a ee : ℝ) (hN : 0 < N) (hb : 0 < b) (hr : 0 < r)
    (ea : a = r * (1 - r) * N + b * (r ^ 2 + (1 - r) ^ 2)) (eee : ee = b * (1 - 2 * r) ^ 2) :
    a - ee = r * (1 - r) * N + 2 * r * (1 - r) * b := by
  subst eee ea
  ring

end PulsedTwoTapRangingWithA
